import Mathlib

/-!
# Conversion gain and power balance of a resistive mixer

A resistive mixer converts a small signal to an intermediate frequency (IF) by means of a real conductance that varies periodically in time, g(t) = g0 + 2·g1·cos θ + 2·g2·cos 2θ + …, where θ advances by 2π in each period of g(t). Small-signal voltages exist only at the IF and at the signal and image, which lie above and below the repetition frequency of g(t) by the IF; all other sidebands are short-circuited. Signal and image are each terminated in the real conductance ys, the IF in the real load conductance yl. The conversion gain is the IF load power divided by the available signal power. The normalised quantities are xs = ys/(g0 + g2), ws = yl/g0 and es = 2·g1²/(g0·(g0 + g2)). The symbol q is the IF voltage per unit current injected at the IF port, with all terminations connected.
-/

open Real

namespace ConversionGainAndPowerBalanceOf

/-- For a unit rms current injected at the IF port, the injected power q minus the IF load power yl·q² falls short of 1/(4·yl) by exactly (1 − 2·yl·q)²/(4·yl). -/
theorem if_power_shortfall_eq_square (yl q : ℝ) (hyl : 0 < yl) (hq : 0 < q) :
    1 / (4 * yl) - q + yl * q ^ 2 = (1 - 2 * yl * q) ^ 2 / (4 * yl) := by
  field_simp
  ring

/-- The conversion gain from signal to IF, written in terms of the conductances g0, g1, g2, ys and yl, equals 2·es·xs·ws/((1 + xs)(1 + ws) − es)² in the normalised quantities. -/
theorem conversion_gain_eq_normalised_form (g0 g1 g2 ys yl es ws xs : ℝ) (hg0 : 0 < g0) (hg1 : 0 < g1) (hg2 : 0 < g2) (hys : 0 < ys)
    (hyl : 0 < yl) (hne : ((g0 + g2 + ys) * (g0 + yl) - 2 * g1 ^ 2) ^ 2 ≠ 0)
    (hne1 : ((1 + xs) * (1 + ws) - es) ^ 2 ≠ 0) (ees : es = 2 * g1 ^ 2 / (g0 * (g0 + g2)))
    (ews : ws = yl / g0) (exs : xs = ys / (g0 + g2)) :
    4 * ys * yl * g1 ^ 2 / ((g0 + g2 + ys) * (g0 + yl) - 2 * g1 ^ 2) ^ 2 = 2 * es * xs * ws / ((1 + xs) * (1 + ws) - es) ^ 2 := by
  subst exs ews ees
  field_simp
  ring

end ConversionGainAndPowerBalanceOf
